import Mathlib

/-!
# Apparent activation energy of sticking through a trapped state

A molecule arriving at a surface is trapped with probability a, independent of the surface temperature T. The trapped molecule either desorbs or reacts irreversibly, both as first-order processes; there is no direct reaction without trapping. The rate constants are nd·exp(−Ed/(g·T)) for desorption and nr·exp(−Er/(g·T)) for reaction, with constant prefactors nd and nr, constant molar activation energies Ed and Er, and the gas constant g. The density of reactive surface sites is held at its initial value and is contained in nr. The initial reactive sticking probability at temperature T is sT, which equals a divided by one plus the ratio of the desorption to the reaction rate constant. For an ideal gas at fixed pressure and at the surface temperature, the arriving flux is proportional to 1/√T.
-/

open Real

namespace ApparentActivationEnergyOfStickingThrough

/-- The apparent activation energy of the sticking probability, g·T² times the derivative of its logarithm with respect to T, equals −(Ed − Er)·(1 − sT/a). -/
theorem apparent_activation_energy_of_sticking_probability (T a g nd nr Er Ed sT : ℝ) (hT : 0 < T) (ha : 0 < a) (hg : 0 < g) (hnd : 0 < nd)
    (hnr : 0 < nr) (hEr : 0 < Er) (hEd : 0 < Ed)
    (esT : sT = a / (1 + nd / nr * exp ((-(Ed - Er)) / (g * T)))) :
    g * T ^ 2 * deriv (fun T ↦ log (a / (1 + nd / nr * exp ((-(Ed - Er)) / (g * T))))) T = (-(Ed - Er)) * (1 - sT / a) := by
  subst esT
  have hder : HasDerivAt (fun T ↦ log (a / (1 + nd / nr * exp ((-(Ed - Er)) / (g * T))))) _ T :=
    ((hasDerivAt_const _ a).fun_div ((((hasDerivAt_const _ (-(Ed - Er))).fun_div ((hasDerivAt_id' _).const_mul g) (by positivity)).exp.const_mul (nd / nr)).const_add 1) (by positivity)).log (by positivity)
  rw [hder.deriv]
  field_simp
  ring

/-- For an uptake rate proportional to the sticking probability divided by √T, g·T² times the derivative of its logarithm with respect to T equals −(Ed − Er)·(1 − sT/a) − g·T/2. -/
theorem apparent_activation_energy_of_uptake_rate_at_fixed_pressure (T a g nd nr Er Ed sT : ℝ) (hT : 0 < T) (ha : 0 < a) (hg : 0 < g) (hnd : 0 < nd)
    (hnr : 0 < nr) (hEr : 0 < Er) (hEd : 0 < Ed)
    (esT : sT = a / (1 + nd / nr * exp ((-(Ed - Er)) / (g * T)))) :
    g * T ^ 2 * deriv (fun T ↦ log (a / (1 + nd / nr * exp ((-(Ed - Er)) / (g * T))) / √T)) T = (-(Ed - Er)) * (1 - sT / a) - g * T / 2 := by
  subst esT
  have hder : HasDerivAt (fun T ↦ log (a / (1 + nd / nr * exp ((-(Ed - Er)) / (g * T))) / √T)) _ T :=
    (((hasDerivAt_const _ a).fun_div ((((hasDerivAt_const _ (-(Ed - Er))).fun_div ((hasDerivAt_id' _).const_mul g) (by positivity)).exp.const_mul (nd / nr)).const_add 1) (by positivity)).fun_div ((hasDerivAt_id' _).sqrt (by positivity)) (by positivity)).log (by positivity)
  rw [hder.deriv]
  field_simp
  rw [Real.sq_sqrt (by positivity)]
  ring

end ApparentActivationEnergyOfStickingThrough
